import Mathlib

/-!
# Curvature of a film-coated cubic wafer and its (111) to (001) modulus ratio

A thin elastic film with a mismatch strain bends a cubic-crystal wafer of (001) or (111) orientation. Strains and bow are small, the film is isotropic in its plane, and the faces are free of traction.

y is the film thickness divided by the wafer thickness, and w the biaxial modulus of the film divided by that of the wafer. Fk is the curvature times the wafer thickness, divided by the mismatch strain; P is the denominator in its formula. Curvature is positive when the film side is concave, mismatch strain when a flat, rigid wafer would hold the film in tension.

With cube-axis compliances s₁₁, s₁₂, s₄₄ (s₄₄ for engineering shear strain), a11 is s₁₁, pr is the Poisson ratio −s₁₂/s₁₁, and az is the anisotropy 2(s₁₁ − s₁₂)/s₄₄. rz is the (111) biaxial modulus divided by the (001) one, and As is (1 + pr)/(2(1 − 2pr)).
-/

open Real

namespace CurvatureOfAFilmCoatedCubic

/-- The thickness ratio times the dimensionless curvature equals the dimensionless curvature formula evaluated at the inverse thickness ratio and the inverse modulus ratio. -/
theorem curvature_function_layer_exchange (y w P Fk : ℝ) (hy : 0 < y) (hw : 0 < w)
    (eP : P = 1 + 4 * w * y + 6 * w * y ^ 2 + 4 * w * y ^ 3 + w ^ 2 * y ^ 4)
    (eFk : Fk = 6 * w * y * (1 + y) / P) :
    y * Fk = 6 * (1 / w) * (1 / y) * (1 + 1 / y) / (1 + 4 * (1 / w) * (1 / y) + 6 * (1 / w) * (1 / y) ^ 2 + 4 * (1 / w) * (1 / y) ^ 3 + (1 / w) ^ 2 * (1 / y) ^ 4) := by
  subst eFk eP
  field_simp
  ring

/-- When film and wafer have the same biaxial modulus, the dimensionless curvature reduces to 6y/(1 + y)³, where y is the thickness ratio. -/
theorem curvature_function_for_equal_moduli (y : ℝ) (hy : 0 < y) :
    6 * 1 * y * (1 + y) / (1 + 4 * 1 * y + 6 * 1 * y ^ 2 + 4 * 1 * y ^ 3 + 1 ^ 2 * y ^ 4) = 6 * y / (1 + y) ^ 3 := by
  field_simp
  ring

/-- When the modulus ratio equals the inverse square of the thickness ratio y, the dimensionless curvature is 3/(2(1 + y)). -/
theorem curvature_function_at_inverse_square_modulus_ratio (y : ℝ) (hy : 0 < y) :
    6 * (1 / y ^ 2) * y * (1 + y) / (1 + 4 * (1 / y ^ 2) * y + 6 * (1 / y ^ 2) * y ^ 2 + 4 * (1 / y ^ 2) * y ^ 3 + (1 / y ^ 2) ^ 2 * y ^ 4) = 3 / (2 * (1 + y)) := by
  field_simp
  ring

/-- The ratio of the (111) to the (001) biaxial modulus, 6(s₁₁ + s₁₂)/(4s₁₁ + 8s₁₂ + s₄₄), equals an expression in the Poisson ratio and the anisotropy alone. -/
theorem biaxial_modulus_ratio_from_compliances (a11 pr az rz : ℝ) (ha11 : 0 < a11) (hpr : 0 < pr) (haz : 0 < az)
    (hne : 2 * (1 - 2 * pr) * az + 1 + pr ≠ 0)
    (hne1 : 4 * a11 + 8 * ((-pr) * a11) + 2 * a11 * (1 + pr) / az ≠ 0)
    (erz : rz = 3 * (1 - pr) * az / (2 * (1 - 2 * pr) * az + 1 + pr)) :
    6 * (a11 + (-pr) * a11) / (4 * a11 + 8 * ((-pr) * a11) + 2 * a11 * (1 + pr) / az) = rz := by
  subst erz
  grind

/-- At fixed Poisson ratio pr, the derivative of the (111) to (001) modulus ratio with respect to the anisotropy, taken at the isotropic value 1, is (1 + pr)/(3(1 − pr)). -/
theorem deriv_biaxial_modulus_ratio_at_isotropy (pr : ℝ) (hpr : 0 < pr) (hne : 2 * (1 - 2 * pr) * 1 + 1 + pr ≠ 0)
    (hne1 : 3 * (1 - pr) ≠ 0) :
    deriv (fun az ↦ 3 * (1 - pr) * az / (2 * (1 - 2 * pr) * az + 1 + pr)) 1 = (1 + pr) / (3 * (1 - pr)) := by
  have hder : HasDerivAt (fun az ↦ 3 * (1 - pr) * az / (2 * (1 - 2 * pr) * az + 1 + pr)) _ 1 :=
    ((hasDerivAt_id' _).const_mul (3 * (1 - pr))).fun_div ((((hasDerivAt_id' _).const_mul (2 * (1 - 2 * pr))).add_const 1).add_const pr) (by positivity)
  rw [hder.deriv]
  grind

end CurvatureOfAFilmCoatedCubic
